# A shell with uniform attractive pair interaction: at fixed mean charge the lowest-energy ensemble mixes only the empty and full states

Q: To test a density functional at fractional charge I need a reference curve. I take the energies $E(n)$ at integer electron numbers $n$ and join neighbours by straight lines, on the ground that the best ensemble with mean electron number $N$ mixes the two integers next to $N$. You say that for a single site with energies $E(0)=0$, $E(1)=e$, $E(2)=2e+U$ and $U<0$ this step gives the wrong reference at $N=1$. Show me.

A: Here $e$ is the energy of the level and $U=E(2)+E(0)-2E(1)$ is the interaction energy of the pair. The condition $U<0$ stands for an effective attraction. Lattice relaxation around a defect can produce one, but the energies $E(n)$ then belong to different atomic positions, and the curve derived here is not the reference for a functional tested at fixed nuclei. Let $p_0,p_1,p_2\ge 0$ be the probabilities of finding 0, 1, 2 electrons, with $p_0+p_1+p_2=1$ and mean $p_1+2p_2=1$. Solving these two equations gives $p_0=p_2=(1-p_1)/2$. The average energy is then

$$\bar E=p_1e+\frac{1-p_1}{2}\,(2e+U)=e+\frac U2+\left(-\frac U2\right)p_1 .$$

For $U<0$ the last term is nonnegative and vanishes only at $p_1=0$. The minimum is $e+U/2$, reached only at $(1/2,0,1/2)$. Your interpolation passes through $E(1)=e$, which is higher by $|U|/2$.

Q: Is that special to three states and $N=1$?

A: No. Take a shell of $M\ge 1$ spin-orbitals at energy $e$ with the same $U$ for every pair, so that $E(n)=ne+U\,n(n-1)/2$ for $n=0,\dots,M$. The chord from the empty to the full shell has slope $s=E(M)/M=e+U(M-1)/2$. Subtracting the chord,

$$E(n)-ns=\frac U2\,n\,\big[(n-1)-(M-1)\big]=\left(-\frac U2\right)n(M-n).$$

Average with weights $p_n\ge0$ that satisfy $\sum_n p_n=1$ and $\sum_n p_n n=N$:

$$\bar E=\sum_n p_nE(n)=Ns+\left(-\frac U2\right)\sum_{n=0}^{M}p_n\,n(M-n).$$

Each term of the last sum is nonnegative, so $\bar E\ge Ns$ for $U<0$. For $0\le N\le M$ the weights $p_0=1-N/M$, $p_M=N/M$, zero in between, are admissible and make the sum vanish, so the bound is reached. Conversely, if $\bar E=Ns$ then every term vanishes. Since $n(M-n)\neq0$ for $0<n<M$, those weights are zero, the mean gives $p_MM=N$, and normalisation gives $p_0=1-N/M$. The site is the case $M=2$, where $s=e+U/2$.

Q: The algebra is fine. My doubt is whether the Lean objects are these objects. Start with the energies.

A: There are two real-valued functions.

```lean
import Mathlib

open Finset

namespace AttractiveShellEnsemble

noncomputable section

/-- Energy of `n` electrons in a level `e` with interaction `U` for each pair. -/
def shellEnergy (e U : ℝ) (n : ℕ) : ℝ := n * e + U * (n * (n - 1) / 2)

/-- The slope `e + U (M - 1) / 2`, an energy per electron for a shell of `M` spin-orbitals. -/
def chordSlope (e U : ℝ) (M : ℕ) : ℝ := e + U * (M - 1) / 2
```

`shellEnergy e U n` is $E(n)$ and `chordSlope e U M` is $s$. The counts `n` and `M` are natural numbers, but they are cast to the reals inside the formulas, so `n * (n - 1) / 2` is ordinary subtraction and division and equals the number of pairs. The empty shell fixes the zero of energy.

Q: An ensemble is a density operator on Fock space. What do you have in its place?

A: Only its weights on the electron-number sectors.

```lean
/-- Probability weights on the electron numbers `0, …, M` with mean electron number `N`. -/
structure IsEnsemble (M : ℕ) (N : ℝ) (p : Fin (M + 1) → ℝ) : Prop where
  nonneg : ∀ n, 0 ≤ p n
  total : ∑ n, p n = 1
  mean : ∑ n, p n * (n.val : ℝ) = N

/-- Average energy for weights `p` on the electron numbers `0, …, M`. -/
def ensembleEnergy {M : ℕ} (e U : ℝ) (p : Fin (M + 1) → ℝ) : ℝ :=
  ∑ n, p n * shellEnergy e U n.val
```

`Fin (M + 1)` is the set $\{0,\dots,M\}$, `n.val` is the electron number $n$, and `p n` is $p_n$. The fields `nonneg`, `total` and `mean` of `IsEnsemble` are the three conditions above, with $N$ any real number. `ensembleEnergy e U p` is $\bar E$.

Q: So the spin degeneracy of the one-electron state is gone, and so are coherences between sectors.

A: They are not represented. The model gives one energy to each electron number, so $p_1$ on the site is the total weight of spin up and spin down. For a Hamiltonian that conserves particle number and has a single energy in each sector, the average energy depends on the density operator only through these weights. That reduction is the physical reading of the definitions and is not among the theorems. A uniform $U$ also means no exchange and no multiplet splitting. There is no hopping, no orbital relaxation and no entropy term, so the quantity minimised is an energy at zero temperature.

Q: And no density functional. The usual piecewise-linearity condition concerns the exact functional for a real system.

A: The object here is the minimum of $\bar E$ over weights for one given sequence $E(n)$; densities and external potentials never appear. What the result contributes is a worked case of which integers the line segments join. In this single-shell model with uniform $U<0$, the exact energy against mean charge is the one line $Ns$ on $0\le N\le M$, with no kink at an intermediate integer, so for $M\ge2$ a reference curve built from neighbouring integers lies too high for $0<N<M$, and it meets the line at $N=0$ and $N=M$; for $M=1$ the two curves coincide. The candidate minimiser is defined next.

```lean
/-- Weight `1 - N/M` on the empty shell, `N/M` on the full shell, and zero in between. -/
def endpoint (M : ℕ) (N : ℝ) : Fin (M + 1) → ℝ :=
  fun n => if n.val = 0 then 1 - N / M else if n.val = M then N / M else 0
```

`endpoint M N` puts $1-N/M$ on $n=0$, $N/M$ on $n=M$ and zero elsewhere.

Q: Before any minimisation, confirm that the site energies come out as $0$, $e$, $2e+U$.

A: That is a theorem, followed by the chord identity.

```lean
/-- The energies of 0, 1 and 2 electrons are `0`, `e` and `2e + U`. -/
theorem shellEnergy_values (e U : ℝ) :
    shellEnergy e U 0 = 0 ∧ shellEnergy e U 1 = e ∧ shellEnergy e U 2 = 2 * e + U := by
  refine ⟨?_, ?_, ?_⟩ <;> (unfold shellEnergy; push_cast; ring)

/-- The `n`-electron energy is the linear term `n * chordSlope` plus `(-U/2) n (M - n)`. -/
theorem shellEnergy_eq_chord (e U : ℝ) (M n : ℕ) :
    shellEnergy e U n = n * chordSlope e U M + (-U / 2) * (n * ((M : ℝ) - n)) := by
  unfold shellEnergy chordSlope
  ring
```

`shellEnergy_values` evaluates the definition at $n=0,1,2$. `shellEnergy_eq_chord` is the subtraction of the chord, closed by `ring`. It is a polynomial identity and holds for either sign of $U$ and for all $n$ and $M$.

Q: Where does the constraint on the mean enter?

A: In the averaged identity, which also holds for any $U$.

```lean
/-- The ensemble energy is `N * chordSlope` plus `-U/2` times the average of `n (M - n)`. -/
theorem ensembleEnergy_eq {M : ℕ} {N : ℝ} {p : Fin (M + 1) → ℝ} (e U : ℝ)
    (hp : IsEnsemble M N p) :
    ensembleEnergy e U p
      = N * chordSlope e U M + (-U / 2) * ∑ n, p n * ((n.val : ℝ) * ((M : ℝ) - n.val)) := by
  have h : ∀ n : Fin (M + 1), p n * shellEnergy e U n.val
      = chordSlope e U M * (p n * (n.val : ℝ))
        + (-U / 2) * (p n * ((n.val : ℝ) * ((M : ℝ) - n.val))) := by
    intro n
    rw [shellEnergy_eq_chord e U M]
    ring
  unfold ensembleEnergy
  rw [Finset.sum_congr rfl (fun n _ => h n), Finset.sum_add_distrib, ← Finset.mul_sum,
    ← Finset.mul_sum, hp.mean]
  ring
```

The step `h` multiplies the chord identity by $p_n$. `Finset.sum_add_distrib` splits the sum in two, `Finset.mul_sum` takes out the constants $s$ and $-U/2$, and `hp.mean` replaces $\sum_n p_n n$ by $N$. Positivity and normalisation are not used yet.

Q: For the mixture, each of these sums should reduce to its two end terms. What does that take in Lean?

A: One lemma about an arbitrary function `g` on the electron numbers.

```lean
/-- For `0 < M`, a sum over electron numbers whose intermediate terms vanish is the empty-shell term
plus the full-shell term. -/
theorem sum_two {M : ℕ} (hM : 0 < M) (g : Fin (M + 1) → ℝ)
    (hg : ∀ n : Fin (M + 1), n.val ≠ 0 → n.val ≠ M → g n = 0) :
    ∑ n, g n = g 0 + g (Fin.last M) := by
  have hne : (0 : Fin (M + 1)) ≠ Fin.last M := by
    intro h
    have h' := congrArg Fin.val h
    rw [Fin.val_zero, Fin.val_last] at h'
    omega
  have hpair := Finset.sum_pair (f := g) hne
  refine Eq.trans (Finset.sum_subset (Finset.subset_univ _) ?_).symm hpair
  intro n _ hn
  rw [Finset.mem_insert, Finset.mem_singleton, not_or] at hn
  exact hg n (fun h => hn.1 (Fin.ext (by rw [Fin.val_zero]; exact h)))
    (fun h => hn.2 (Fin.ext (by rw [Fin.val_last]; exact h)))
```

If `g` vanishes at every $n$ other than $0$ and $M$, its sum is $g(0)+g(M)$, with `Fin.last M` the index $M$. The hypothesis `hM : 0 < M` makes the empty and the full shell different states; for $M=0$ the right side would count one term twice. The proof shrinks the sum to the pair with `Finset.sum_subset` and evaluates it with `Finset.sum_pair`.

Q: A lower bound over an empty set proves nothing. Is the mixture shown to be admissible?

A: Yes, for every $U$.

```lean
/-- For `0 < M` and `0 ≤ N ≤ M` the empty/full mixture is an ensemble with mean `N` and energy `N *
chordSlope`. -/
theorem endpoint_spec {M : ℕ} {N : ℝ} (e U : ℝ) (hM : 0 < M) (h0 : 0 ≤ N) (hN : N ≤ M) :
    IsEnsemble M N (endpoint M N) ∧
      ensembleEnergy e U (endpoint M N) = N * chordSlope e U M := by
  have hM' : (0 : ℝ) < M := by exact_mod_cast hM
  have e0 : endpoint M N 0 = 1 - N / M := if_pos (Fin.val_zero _)
  have el : endpoint M N (Fin.last M) = N / M := by
    unfold endpoint
    rw [if_neg (by rw [Fin.val_last]; omega), if_pos (Fin.val_last M)]
  have ez : ∀ n : Fin (M + 1), n.val ≠ 0 → n.val ≠ M → endpoint M N n = 0 := by
    intro n a b
    unfold endpoint
    rw [if_neg a, if_neg b]
  have hens : IsEnsemble M N (endpoint M N) := by
    refine ⟨fun n => ?_, ?_, ?_⟩
    · unfold endpoint
      split_ifs
      · exact sub_nonneg.mpr ((div_le_one hM').mpr hN)
      · exact div_nonneg h0 hM'.le
      · exact le_rfl
    · rw [sum_two hM _ ez, e0, el]
      ring
    · rw [sum_two hM _ (fun n a b => by rw [ez n a b, zero_mul]), e0, el, Fin.val_zero,
        Fin.val_last, Nat.cast_zero, mul_zero, zero_add]
      exact div_mul_cancel₀ N hM'.ne'
  refine ⟨hens, ?_⟩
  -- the excess `n (M - n)` vanishes on the two occupied electron numbers
  rw [ensembleEnergy_eq e U hens, sum_two hM _ (fun n a b => by rw [ez n a b, zero_mul])]
  simp
```

The facts `e0`, `el` and `ez` are the values of the weights at $0$, at $M$ and in between. Nonnegativity of $1-N/M$ uses `hN`, and nonnegativity of $N/M$ uses `h0`. Normalisation and the mean reduce through `sum_two` to $(1-N/M)+N/M=1$ and $(N/M)M=N$. For the energy, the excess sum reduces to the terms $n=0$ and $n=M$, where $n(M-n)=0$. The range $0\le N\le M$ is the range that a mean of numbers between $0$ and $M$ can take.

Q: And uniqueness?

A: Its last step comes first as a lemma: an ensemble with no intermediate weight is the mixture.

```lean
/-- For `0 < M`, an ensemble with mean `N` and no weight on intermediate electron numbers is the
empty/full mixture. -/
theorem eq_endpoint {M : ℕ} {N : ℝ} {p : Fin (M + 1) → ℝ} (hM : 0 < M)
    (hp : IsEnsemble M N p) (hz : ∀ n : Fin (M + 1), n.val ≠ 0 → n.val ≠ M → p n = 0) :
    p = endpoint M N := by
  have hM' : (0 : ℝ) < M := by exact_mod_cast hM
  have h1 := hp.total
  have h2 := hp.mean
  rw [sum_two hM _ hz] at h1
  rw [sum_two hM _ (fun n a b => by rw [hz n a b, zero_mul]), Fin.val_zero, Fin.val_last,
    Nat.cast_zero, mul_zero, zero_add] at h2
  have hl : p (Fin.last M) = N / M := by
    rw [eq_div_iff hM'.ne']
    exact h2
  funext n
  unfold endpoint
  split_ifs with a b
  · have hn : n = 0 := Fin.ext (by rw [Fin.val_zero]; exact a)
    rw [hn]
    linarith
  · have hn : n = Fin.last M := Fin.ext (by rw [Fin.val_last]; exact b)
    rw [hn, hl]
  · exact hz n a b
```

After `sum_two`, `h1` reads $p_0+p_M=1$ and `h2` reads $p_MM=N$. Then `hl` gives $p_M=N/M$, `linarith` gives $p_0$, and the three branches of `split_ifs` compare the weights for $n=0$, $n=M$ and the rest.

Q: Read me the main theorem, word by word.

A: Here it is.

```lean
/-- For `U < 0`, `0 < M` and `0 ≤ N ≤ M` the least ensemble energy at mean electron number `N` is `N
* chordSlope`, and it is attained exactly by the empty/full mixture. -/
theorem shell_minimum {M : ℕ} {N U : ℝ} (e : ℝ) (hU : U < 0) (hM : 0 < M) (h0 : 0 ≤ N)
    (hN : N ≤ M) :
    IsLeast {E | ∃ p, IsEnsemble M N p ∧ ensembleEnergy e U p = E} (N * chordSlope e U M) ∧
      ∀ p, IsEnsemble M N p →
        (ensembleEnergy e U p = N * chordSlope e U M ↔ p = endpoint M N) := by
  obtain ⟨hens, hval⟩ := endpoint_spec e U hM h0 hN
  have hU' : 0 < -U / 2 := by linarith
  -- every term of the excess over the chord is nonnegative
  have hterm : ∀ p, IsEnsemble M N p → ∀ n ∈ (univ : Finset (Fin (M + 1))),
      0 ≤ p n * ((n.val : ℝ) * ((M : ℝ) - n.val)) := by
    intro p hp n _
    have hle : (n.val : ℝ) ≤ M := by exact_mod_cast Nat.lt_succ_iff.mp n.isLt
    exact mul_nonneg (hp.nonneg n) (mul_nonneg (Nat.cast_nonneg _) (sub_nonneg.mpr hle))
  refine ⟨⟨⟨_, hens, hval⟩, ?_⟩, fun p hp => ⟨fun h => ?_, fun h => by rw [h, hval]⟩⟩
  · rintro E ⟨p, hp, rfl⟩
    rw [ensembleEnergy_eq e U hp]
    have := mul_nonneg hU'.le (Finset.sum_nonneg (hterm p hp))
    linarith
  · -- zero excess empties all intermediate electron numbers
    rw [ensembleEnergy_eq e U hp] at h
    have h1 : (-U / 2) * ∑ n, p n * ((n.val : ℝ) * ((M : ℝ) - n.val)) = 0 := by linarith
    have h2 := (mul_eq_zero.mp h1).resolve_left hU'.ne'
    have h3 := (Finset.sum_eq_zero_iff_of_nonneg (hterm p hp)).mp h2
    refine eq_endpoint hM hp (fun n a b => ?_)
    have ha : (n.val : ℝ) ≠ 0 := by exact_mod_cast a
    have hb : (M : ℝ) - n.val ≠ 0 := sub_ne_zero.mpr (by exact_mod_cast b.symm)
    exact (mul_eq_zero.mp (h3 n (Finset.mem_univ n))).resolve_right (mul_ne_zero ha hb)
```

The hypotheses are $U<0$, $M>0$ and $0\le N\le M$, with $e$ arbitrary. The set in braces contains the energies of all ensembles with mean $N$. `IsLeast` says that $Ns$ belongs to this set and lies at or below every member, so it is an attained minimum. The second clause says that an ensemble has energy $Ns$ if and only if it equals `endpoint M N`.

The proof follows the derivation. Membership is `endpoint_spec`. `hterm` is $p_n\,n(M-n)\ge0$, and `Finset.sum_nonneg` with the averaged identity gives the bound. For uniqueness, `h1` says that the excess is zero, `h2` cancels the factor $-U/2$, and `Finset.sum_eq_zero_iff_of_nonneg` makes each term zero. With `ha` and `hb`, which are $n\ne0$ and $M-n\ne0$, the intermediate weight vanishes and `eq_endpoint` finishes. The sign of $U$ enters through `hU'` alone.

Q: What happens at the edges of those hypotheses?

A: For $M=1$ there is no intermediate electron number, $s=e$, and the constraints already fix the weights to $(1-N,N)$; the theorem holds and nothing is skipped. For $N=0$ or $N=M$ the mixture is the pure empty or pure full shell. A skipped state needs $M\ge2$.

Q: Then go to the site.

A: First the energy in explicit form, for arbitrary weights, then the minimum.

```lean
/-- On a single site (`M = 2`) the average energy is `p₁ e + p₂ (2e + U)`. -/
theorem site_energy (e U : ℝ) (p : Fin 3 → ℝ) :
    ensembleEnergy (M := 2) e U p = p 1 * e + p 2 * (2 * e + U) := by
  obtain ⟨v0, v1, v2⟩ := shellEnergy_values e U
  refine (Fin.sum_univ_three (fun n : Fin 3 => p n * shellEnergy e U n.val)).trans ?_
  show p 0 * shellEnergy e U 0 + p 1 * shellEnergy e U 1 + p 2 * shellEnergy e U 2 = _
  rw [v0, v1, v2]
  ring

/-- On an attractive site with mean electron number one the least ensemble energy is
`e + U/2`, attained exactly at the weights `(1/2, 0, 1/2)`. -/
theorem site_minimum {U : ℝ} (e : ℝ) (hU : U < 0) :
    IsLeast {E | ∃ p, IsEnsemble 2 1 p ∧ ensembleEnergy e U p = E} (e + U / 2) ∧
      ∀ p, IsEnsemble 2 1 p →
        (ensembleEnergy e U p = e + U / 2 ↔ p = ![1 / 2, 0, 1 / 2]) := by
  obtain ⟨h1, h2⟩ :=
    shell_minimum (M := 2) (N := 1) e hU (by norm_num) (by norm_num) (by norm_num)
  have hs : 1 * chordSlope e U 2 = e + U / 2 := by
    unfold chordSlope
    push_cast
    ring
  have hend : endpoint 2 1 = ![1 / 2, 0, 1 / 2] := by
    funext n
    fin_cases n <;> simp [endpoint]
    norm_num
  rw [hs] at h1 h2
  rw [hend] at h2
  exact ⟨h1, h2⟩
```

`site_energy` is $\bar E=p_1e+p_2(2e+U)$. In `site_minimum`, `IsEnsemble 2 1 p` fixes $M=2$ and $N=1$, and `![1 / 2, 0, 1 / 2]` lists $(p_0,p_1,p_2)$ in that order. The statement is that for $U<0$ the least energy is $e+U/2$, and an ensemble has this energy exactly when its weights are $(1/2,0,1/2)$. The two clauses together show that these weights are admissible, because the first supplies a minimiser and the second identifies it. The proof applies `shell_minimum`, evaluates $1\cdot s=e+U/2$ in `hs`, and checks the three weights in `hend`.

Q: One doubt is left. The skipping might come from the way you set up ensembles and have nothing to do with attraction.

A: The last theorem ties it to the sign of $U$. It says that $(1/2,0,1/2)$ has strictly lower energy than every other site ensemble with mean one if and only if $U<0$, for all real $e$ and $U$. The step `hhalf` computes the energy of the mixture as $e+U/2$. If the mixture is strictly lowest, compare it with the weight vector $(0,1,0)$: `hens` shows that this is an ensemble with mean one, `hne` that it differs from the mixture, and its energy is $e$, so $e+U/2<e$ and $U<0$. In the other direction `site_minimum` gives $e+U/2\le\bar E$, equality would force the weights to be $(1/2,0,1/2)$, and `lt_of_le_of_ne` turns the two facts into a strict inequality. For $U\ge0$ the theorem says only that the mixture fails to be the strict minimiser; the formula $\bar E=e+U/2-(U/2)p_1$ from the start suggests the rest, a tie among all ensembles at $U=0$ and $(0,1,0)$ as lowest for $U>0$.

```lean
/-- The weights `(1/2, 0, 1/2)` give a strictly lower energy than every other site ensemble
with mean electron number one if and only if `U < 0`. -/
theorem site_skip_iff (e U : ℝ) :
    (∀ p, IsEnsemble 2 1 p → p ≠ ![1 / 2, 0, 1 / 2] →
      ensembleEnergy (M := 2) e U ![1 / 2, 0, 1 / 2] < ensembleEnergy e U p) ↔ U < 0 := by
  have hhalf : ensembleEnergy (M := 2) e U ![1 / 2, 0, 1 / 2] = e + U / 2 := by
    rw [site_energy]
    show (0 : ℝ) * e + 1 / 2 * (2 * e + U) = e + U / 2
    ring
  rw [hhalf]
  constructor
  · -- compare with the pure one-electron state
    intro h
    have hens : IsEnsemble 2 1 ![0, 1, 0] :=
      ⟨fun n => by fin_cases n <;> simp, by simp [Fin.sum_univ_succ],
        by simp [Fin.sum_univ_succ]⟩
    have hne : (![0, 1, 0] : Fin 3 → ℝ) ≠ ![1 / 2, 0, 1 / 2] := by
      intro h'
      have h0 : (0 : ℝ) = 1 / 2 := congrFun h' 0
      norm_num at h0
    have hlt := h _ hens hne
    rw [site_energy] at hlt
    have hlt' : e + U / 2 < 1 * e + 0 * (2 * e + U) := hlt
    linarith
  · intro hU p hp hne
    obtain ⟨h1, h2⟩ := site_minimum e hU
    exact lt_of_le_of_ne (h1.2 ⟨p, hp, rfl⟩) (fun h => hne ((h2 p hp).mp h.symm))

end

end AttractiveShellEnsemble
```

```lean
#print axioms AttractiveShellEnsemble.shell_minimum
#print axioms AttractiveShellEnsemble.site_skip_iff
```

```
'AttractiveShellEnsemble.shell_minimum' depends on axioms: [propext, Classical.choice, Quot.sound]
'AttractiveShellEnsemble.site_skip_iff' depends on axioms: [propext, Classical.choice, Quot.sound]
```
